import Mathlib

/-!
# Algebraic identities behind the angular momentum ladder

Hermitian operators with [Jx, Jy] = iħJz (and cyclic permutations) act on a space with positive-definite inner product. For a common eigenvector of J² and Jz with eigenvalues λħ² and mħ, J± = Jx ± iJy shifts m by ±1 and multiplies the squared norm by ħ²[λ − m(m ± 1)]. The ladder therefore ends in both directions. Its top and bottom values of m are aa and bb, so λ = aa(aa + 1) = bb(bb − 1).

The symbol jj is the quantum number j, with λ = j(j + 1); mm is m; xx counts steps below the top rung, m = j − xx. On normalised states, J₊ and J₋ have coefficients ħc(m) and ħc(m − 1), where c(m)² = j(j + 1) − m(m + 1). The theorems are polynomial identities in these real variables.
-/

open Real

namespace AlgebraicIdentitiesBehindTheAngularMomentum

/-- The difference of the expressions aa(aa + 1) and bb(bb − 1), which give λ at the top and bottom rungs, equals (aa + bb)(aa − bb + 1). -/
theorem top_minus_bottom_rung_expression_factorises (aa bb : ℝ) :
    aa * (aa + 1) - bb * (bb - 1) = (aa + bb) * (aa - bb + 1) := by
  ring

/-- For j > 0, the squared-norm factor j(j + 1) − m(m − 1), in units of ħ², for lowering from the rung m = j − xx equals (xx + 1)(2j − xx). -/
theorem lowering_norm_factor_factorises (jj xx : ℝ) (hjj : 0 < jj) :
    jj * (jj + 1) - (jj - xx) * (jj - xx - 1) = (xx + 1) * (2 * jj - xx) := by
  ring

/-- For j > 0, the squared raising coefficient c(m)² = j(j + 1) − m(m + 1) equals (j − m)(j + m + 1). -/
theorem raising_coefficient_squared_factorises (jj mm : ℝ) (hjj : 0 < jj) :
    jj * (jj + 1) - mm * (mm + 1) = (jj - mm) * (jj + mm + 1) := by
  ring

/-- For j > 0, the squared lowering coefficient c(m − 1)² = (j − m + 1)(j + m) minus the squared raising coefficient c(m)² = (j − m)(j + m + 1) equals 2m. -/
theorem difference_of_squared_ladder_coefficients_eq_two_m (jj mm : ℝ) (hjj : 0 < jj) :
    (jj - mm + 1) * (jj + mm) - (jj - mm) * (jj + mm + 1) = 2 * mm := by
  ring

/-- For j > 0, m² plus the mean of the squared ladder coefficients c(m − 1)² = (j − m + 1)(j + m) and c(m)² = (j − m)(j + m + 1) equals j(j + 1), whatever the value of m. -/
theorem m_squared_plus_mean_squared_ladder_coefficient_eq_j_mul_j_add_one (jj mm : ℝ) (hjj : 0 < jj) :
    mm ^ 2 + ((jj - mm + 1) * (jj + mm) + (jj - mm) * (jj + mm + 1)) / 2 = jj * (jj + 1) := by
  ring

end AlgebraicIdentitiesBehindTheAngularMomentum
